import Mathlib

/-!
# Stress void in a cooled metal pad: thermal mismatch, elastic field and void energy

A metal pad fills a cavity in an unbounded isotropic dielectric, stress-free at the anneal temperature. On cooling, the metal shrinks more than the cavity; fully relaxed, it leaves a void. In the thermal theorem, z is the temperature drop, and p and q are the constant linear expansion coefficients of metal and dielectric.

Elsewhere the pad is a sphere of radius R. In the elastic theorems, rho is the distance from its centre, p/rho² the linearly elastic dielectric's radial displacement, and q its shear modulus.

In the energy theorem, x is a concentric void's radius divided by r₀ = R·f₀^(1/3), with f₀ the small relative volume mismatch. The free energy, divided by the void-free pad's, is φ = (1−x³)²+3λx². Here λ = 2γ/(σ₀r₀), with surface energy γ and void-free stress σ₀. A void is stationary when λ = x(1−x³).
-/

open Real

namespace StressVoidInACooledMetal

/-- The fully relaxed void fraction, one minus the ratio of metal volume to cavity volume, has derivative 3(p − q) with respect to the temperature drop z at z = 0. -/
theorem void_fraction_initial_slope (p q : ℝ) (hp : 0 < p) (hq : 0 < q) :
    deriv (fun z ↦ 1 - exp ((-3) * p * z) / exp ((-3) * q * z)) 0 = 3 * (p - q) := by
  have hder : HasDerivAt (fun z ↦ 1 - exp ((-3) * p * z) / exp ((-3) * q * z)) _ 0 :=
    (((hasDerivAt_id' _).const_mul ((-3) * p)).exp.fun_div ((hasDerivAt_id' _).const_mul ((-3) * q)).exp (by positivity)).const_sub 1
  rw [hder.deriv]
  field_simp
  ring

/-- The radial displacement u = p/rho², with p > 0, has zero dilatation: du/d(rho) + 2u/rho = 0. -/
theorem radial_displacement_has_no_dilatation (p rho : ℝ) (hp : 0 < p) (hrho : 0 < rho) :
    deriv (fun rho ↦ p / rho ^ 2) rho + 2 * p / rho ^ 3 = 0 := by
  have hder : HasDerivAt (fun rho ↦ p / rho ^ 2) _ rho :=
    (hasDerivAt_const _ p).fun_div ((hasDerivAt_id' _).fun_pow 2) (by positivity)
  rw [hder.deriv]
  field_simp
  ring

/-- For the displacement u = p/rho², with p > 0, the radial stress 2q·du/d(rho) equals −4qp/rho³. -/
theorem radial_stress_in_dielectric (p q rho : ℝ) (hp : 0 < p) (hq : 0 < q) (hrho : 0 < rho) :
    2 * q * deriv (fun rho ↦ p / rho ^ 2) rho = (-4) * q * p / rho ^ 3 := by
  have hder : HasDerivAt (fun rho ↦ p / rho ^ 2) _ rho :=
    (hasDerivAt_const _ p).fun_div ((hasDerivAt_id' _).fun_pow 2) (by positivity)
  rw [hder.deriv]
  field_simp
  ring

/-- For p > 0, the radial stress σ_r = −4qp/rho³ and the hoop stress σ_θ = 2qp/rho³ satisfy the radial equilibrium equation dσ_r/d(rho) + 2(σ_r − σ_θ)/rho = 0. -/
theorem dielectric_stresses_satisfy_radial_equilibrium (p q rho : ℝ) (hp : 0 < p) (hq : 0 < q) (hrho : 0 < rho) :
    deriv (fun rho ↦ (-4) * q * p / rho ^ 3) rho + 2 * ((-4) * q * p / rho ^ 3 - 2 * q * p / rho ^ 3) / rho = 0 := by
  have hder : HasDerivAt (fun rho ↦ (-4) * q * p / rho ^ 3) _ rho :=
    (hasDerivAt_const _ ((-4) * q * p)).fun_div ((hasDerivAt_id' _).fun_pow 3) (by positivity)
  rw [hder.deriv]
  field_simp
  ring

/-- With the stationarity condition λ = x(1 − x³) substituted, the scaled free energy φ minus its void-free value 1 equals x³(1 − 2x³). -/
theorem free_energy_of_stationary_void (x : ℝ) (hx : 0 < x) :
    (1 - x ^ 3) ^ 2 + 3 * (x * (1 - x ^ 3)) * x ^ 2 - 1 = x ^ 3 * (1 - 2 * x ^ 3) := by
  ring

end StressVoidInACooledMetal
